import Mathlib

/-!
# Cusp, crossing and on-top hole of a Gaussian correlation factor for two-electron ions

The singlet ground state of a two-electron ion of nuclear charge Z is modelled, in atomic units, as the Hartree–Fock function times F(u) = 1 − φ(u), with φ(u) = exp(−b²u²)[1 − P(1 + lam·u/2)]. Here u is the electron separation, lam the strength of the repulsion lam/u, b the inverse range of the factor, and P = F(0) its value at coalescence. The parameters b, P and lam are positive and independent of u. P0 = √π·b/(lam + √π·b) is the value of P for which φ integrates to zero over the separation vector at constant density; the theorems take this formula as given. With the density constant and kept at its Hartree–Fock value, the pair function is F²/2, with on-top value g₀ = P²/2, and the exchange-correlation hole is the exchange hole times f(u) = 2 − F(u)².
-/

open Real

namespace CuspCrossingAndOnTopHole

/-- The slope of the correlation factor F at u = 0 is lam·P/2, which is the cusp condition F′(0) = (lam/2)·F(0), for any positive b and P. -/
theorem correlation_factor_satisfies_cusp (b P lam : ℝ) (hb : 0 < b) (hP : 0 < P) (hlam : 0 < lam) :
    deriv (fun u ↦ 1 - exp ((-b ^ 2) * u ^ 2) * (1 - P * (1 + lam * u / 2))) 0 = lam * P / 2 := by
  have hder : HasDerivAt (fun u ↦ 1 - exp ((-b ^ 2) * u ^ 2) * (1 - P * (1 + lam * u / 2))) _ 0 :=
    ((((hasDerivAt_id' _).fun_pow 2).const_mul (-b ^ 2)).exp.fun_mul ((((((hasDerivAt_id' _).const_mul lam).div_const 2).const_add 1).const_mul P).const_sub 1)).const_sub 1
  rw [hder.deriv]
  simp
  ring

/-- For P = P0 and u > 0, φ(u) equals (1 − P0)·exp(−b²u²)·(1 − u/u₀), where u₀ = 2/(√π·b). -/
theorem normalised_phi_factorises (b u lam P0 : ℝ) (hb : 0 < b) (hu : 0 < u) (hlam : 0 < lam)
    (eP0 : P0 = √π * b / (lam + √π * b)) :
    exp ((-b ^ 2) * u ^ 2) * (1 - P0 * (1 + lam * u / 2)) = (1 - P0) * exp ((-b ^ 2) * u ^ 2) * (1 - √π * b * u / 2) := by
  subst eP0
  field_simp
  ring

/-- For P = P0, the slope of F at the separation u₀ = 2/(√π·b), where F passes through one, is lam·P0·exp(−4/π)/2. -/
theorem correlation_factor_slope_at_crossing (b lam P0 : ℝ) (hb : 0 < b) (hlam : 0 < lam) (eP0 : P0 = √π * b / (lam + √π * b)) :
    deriv (fun u ↦ 1 - exp ((-b ^ 2) * u ^ 2) * (1 - √π * b / (lam + √π * b) * (1 + lam * u / 2))) (2 / (√π * b)) = lam * P0 * exp ((-4) / π) / 2 := by
  subst eP0
  have hder : HasDerivAt (fun u ↦ 1 - exp ((-b ^ 2) * u ^ 2) * (1 - √π * b / (lam + √π * b) * (1 + lam * u / 2))) _ (2 / (√π * b)) :=
    ((((hasDerivAt_id' _).fun_pow 2).const_mul (-b ^ 2)).exp.fun_mul ((((((hasDerivAt_id' _).const_mul lam).div_const 2).const_add 1).const_mul (√π * b / (lam + √π * b))).const_sub 1)).const_sub 1
  rw [hder.deriv]
  field_simp
  rw [Real.sq_sqrt (by positivity)]
  ring

/-- At coalescence the hole factor f = 2 − F² has the value 2(1 − g₀), with g₀ = P²/2. -/
theorem hole_factor_on_top_value (b P lam : ℝ) (hb : 0 < b) (hP : 0 < P) (hlam : 0 < lam) :
    2 - (1 - exp ((-b ^ 2) * 0 ^ 2) * (1 - P * (1 + lam * 0 / 2))) ^ 2 = 2 * (1 - P ^ 2 / 2) := by
  simp
  ring

/-- The slope of the hole factor f = 2 − F² at u = 0 is −2·lam·g₀, with g₀ = P²/2. -/
theorem hole_factor_cusp_slope (b P lam : ℝ) (hb : 0 < b) (hP : 0 < P) (hlam : 0 < lam) :
    deriv (fun u ↦ 2 - (1 - exp ((-b ^ 2) * u ^ 2) * (1 - P * (1 + lam * u / 2))) ^ 2) 0 = (-2) * lam * P ^ 2 / 2 := by
  have hder : HasDerivAt (fun u ↦ 2 - (1 - exp ((-b ^ 2) * u ^ 2) * (1 - P * (1 + lam * u / 2))) ^ 2) _ 0 :=
    ((((((hasDerivAt_id' _).fun_pow 2).const_mul (-b ^ 2)).exp.fun_mul ((((((hasDerivAt_id' _).const_mul lam).div_const 2).const_add 1).const_mul P).const_sub 1)).const_sub 1).fun_pow 2).const_sub 2
  rw [hder.deriv]
  simp
  ring

end CuspCrossingAndOnTopHole
